import Mathlib

/-!
# Dry oxidation of silicon with trace water: algebra of the growth law

Oxide of thickness x grows on flat, initially bare silicon in oxygen containing water vapour. Each oxidant independently diffuses quasi-steadily (constant diffusivity Dd) from the outer surface (dissolved concentration Cs) to the interface (concentration Cint), where it reacts with first-order rate constant kk. A unit volume of oxide consumes Nn molecules. One oxidant alone gives x² + Aone·x = Bone·t at time t. The constants (Aone, Bone) are (a, p) for oxygen and (b, q) for water. Their growth rates add to rate = dx/dt.

With Ss = p+q, the weighted means A1s = (p·a+q·b)/Ss and A2s = (p·b+q·a)/Ss, and Ks = p·q·(a−b)²/(2·Ss²), integration (not formalized here) gives the growth law Ss·t = x² + A1s·x − Ks·ln(1+2x/A2s).

The length xcs = (p·b−(2p+q)·a)/Ss, if positive, is the thickness where this law without its logarithm gives the same time as oxygen alone.
-/

open Real

namespace DryOxidationOfSiliconWithTrace

/-- At the interface concentration Cint = Cs/(1 + kk·x/Dd), the diffusive flux of an oxidant through the oxide equals the flux consumed by the interface reaction. -/
theorem diffusion_flux_eq_reaction_flux (x Dd kk Cs Cint : ℝ) (hx : 0 < x) (hDd : 0 < Dd) (hkk : 0 < kk) (hCs : 0 < Cs)
    (eCint : Cint = Cs / (1 + kk * x / Dd)) :
    Dd * (Cs - Cint) / x = kk * Cint := by
  subst eCint
  field_simp
  ring

/-- At the interface concentration Cint = Cs/(1 + kk·x/Dd), the growth rate kk·Cint/Nn due to one oxidant equals Bone/(Aone + 2x), where Aone = 2·Dd/kk and Bone = 2·Dd·Cs/Nn. -/
theorem single_oxidant_growth_rate (x Dd kk Cs Nn Aone Bone Cint : ℝ) (hx : 0 < x) (hDd : 0 < Dd) (hkk : 0 < kk)
    (hCs : 0 < Cs) (hNn : 0 < Nn) (eAone : Aone = 2 * Dd / kk)
    (eBone : Bone = 2 * Dd * Cs / Nn) (eCint : Cint = Cs / (1 + kk * x / Dd)) :
    kk * Cint / Nn = Bone / (Aone + 2 * x) := by
  subst eCint eBone eAone
  field_simp

/-- The growth rates p/(a + 2x) due to oxygen and q/(b + 2x) due to water add to Ss·(A2s + 2x)/((a + 2x)(b + 2x)). -/
theorem summed_growth_rate_over_common_denominator (p q a b x Ss A2s rate : ℝ) (hp : 0 < p) (hq : 0 < q) (ha : 0 < a) (hb : 0 < b)
    (hx : 0 < x) (eSs : Ss = p + q) (eA2s : A2s = (p * b + q * a) / Ss)
    (erate : rate = p / (a + 2 * x) + q / (b + 2 * x)) :
    rate = Ss * (A2s + 2 * x) / ((a + 2 * x) * (b + 2 * x)) := by
  subst erate eA2s eSs
  field_simp
  ring

/-- The fraction (a + 2x)(b + 2x)/(A2s + 2x), which is Ss divided by the combined growth rate, equals the linear part 2x + A1s minus the term 2·Ks/(A2s + 2x). -/
theorem scaled_inverse_growth_rate_polynomial_division (p q a b x Ss A1s A2s Ks : ℝ) (hp : 0 < p) (hq : 0 < q) (ha : 0 < a) (hb : 0 < b)
    (hx : 0 < x) (eSs : Ss = p + q) (eA1s : A1s = (p * a + q * b) / Ss)
    (eA2s : A2s = (p * b + q * a) / Ss) (eKs : Ks = p * q * (a - b) ^ 2 / (2 * Ss ^ 2)) :
    (a + 2 * x) * (b + 2 * x) / (A2s + 2 * x) = 2 * x + A1s - 2 * Ks / (A2s + 2 * x) := by
  subst eKs eA2s eA1s eSs
  field_simp
  ring

/-- The combination A1s − 2·Ks/A2s, which is Ss divided by the combined growth rate at zero thickness, equals a·b/A2s. -/
theorem thin_oxide_coefficient_eq_product_over_weighted_mean (p q a b Ss A1s A2s Ks : ℝ) (hp : 0 < p) (hq : 0 < q) (ha : 0 < a) (hb : 0 < b)
    (eSs : Ss = p + q) (eA1s : A1s = (p * a + q * b) / Ss)
    (eA2s : A2s = (p * b + q * a) / Ss) (eKs : Ks = p * q * (a - b) ^ 2 / (2 * Ss ^ 2)) :
    A1s - 2 * Ks / A2s = a * b / A2s := by
  subst eKs eA2s eA1s eSs
  field_simp
  ring

/-- The time (x² + A1s·x)/Ss obtained by dropping the logarithm from the growth law, minus the time (x² + a·x)/p needed with oxygen alone, equals q·x·(xcs − x)/(Ss·p). -/
theorem time_without_logarithm_minus_dry_time (p q a b x Ss A1s xcs : ℝ) (hp : 0 < p) (hq : 0 < q) (ha : 0 < a) (hb : 0 < b)
    (hx : 0 < x) (eSs : Ss = p + q) (eA1s : A1s = (p * a + q * b) / Ss)
    (excs : xcs = (p * b - (2 * p + q) * a) / Ss) :
    (x ^ 2 + A1s * x) / Ss - (x ^ 2 + a * x) / p = q * x * (xcs - x) / (Ss * p) := by
  subst excs eA1s eSs
  field_simp
  ring

end DryOxidationOfSiliconWithTrace
